import Mathlib

/-!
# Charge and dot radius in a point exposure with a double-Gaussian kernel

An electron beam deposits charge Q at one point of a resist film. The energy per area at distance r is proportional to Q f(r), where f(r) = [exp(−r²/α²)/α² + η exp(−r²/β²)/β²]/[π(1+η)], with narrow range α, wide range β and wide-to-narrow energy ratio η. The film is taken to be removed wherever Q f(r) reaches the threshold dose D. The edge of the developed dot then obeys

1/Q = As·exp(−ps·s) + Bs·exp(−qs·s).

Here s = r² is the squared dot radius, ps = 1/α², qs = 1/β², As = ps/[π(1+η)D] and Bs = η·qs/[π(1+η)D], all positive; ps, qs, As, Bs and ws are single names, not products with s. The symbol ws = Q·Bs·exp(−qs·s) is the wide term's share of the energy at the edge. Derivatives are taken with respect to s at fixed ps, qs, As and Bs.
-/

open Real

namespace ChargeAndDotRadiusInA

/-- The slope of ln Q against the squared dot radius s is (1 − ws)·ps + ws·qs, the mean of 1/α² and 1/β² weighted by the narrow and wide terms' shares of the energy at the edge. -/
theorem log_charge_slope_eq_share_weighted_mean (s ps qs As Bs ws : ℝ) (hs : 0 < s) (hps : 0 < ps) (hqs : 0 < qs) (hAs : 0 < As)
    (hBs : 0 < Bs)
    (ews : ws = Bs * exp ((-qs) * s) / (As * exp ((-ps) * s) + Bs * exp ((-qs) * s))) :
    deriv (fun s ↦ -log (As * exp ((-ps) * s) + Bs * exp ((-qs) * s))) s = (1 - ws) * ps + ws * qs := by
  subst ews
  have hder : HasDerivAt (fun s ↦ -log (As * exp ((-ps) * s) + Bs * exp ((-qs) * s))) _ s :=
    (((((hasDerivAt_id' _).const_mul (-ps)).exp.const_mul As).fun_add (((hasDerivAt_id' _).const_mul (-qs)).exp.const_mul Bs)).log (by positivity)).fun_neg
  rw [hder.deriv]
  field_simp
  ring

/-- The derivative of the wide term's energy share ws with respect to the squared dot radius s is ws·(1 − ws)·(ps − qs). -/
theorem wide_share_obeys_logistic_equation (s ps qs As Bs ws : ℝ) (hs : 0 < s) (hps : 0 < ps) (hqs : 0 < qs) (hAs : 0 < As)
    (hBs : 0 < Bs)
    (ews : ws = Bs * exp ((-qs) * s) / (As * exp ((-ps) * s) + Bs * exp ((-qs) * s))) :
    deriv (fun s ↦ Bs * exp ((-qs) * s) / (As * exp ((-ps) * s) + Bs * exp ((-qs) * s))) s = ws * (1 - ws) * (ps - qs) := by
  subst ews
  have hder : HasDerivAt (fun s ↦ Bs * exp ((-qs) * s) / (As * exp ((-ps) * s) + Bs * exp ((-qs) * s))) _ s :=
    (((hasDerivAt_id' _).const_mul (-qs)).exp.const_mul Bs).fun_div ((((hasDerivAt_id' _).const_mul (-ps)).exp.const_mul As).fun_add (((hasDerivAt_id' _).const_mul (-qs)).exp.const_mul Bs)) (by positivity)
  rw [hder.deriv]
  field_simp
  ring

end ChargeAndDotRadiusInA
